import Mathlib

/-!
# Bragg peaks of the Fibonacci chain: golden-ratio identities for positions and amplitudes

The Fibonacci chain is a strip of a square lattice projected onto a line of slope 1/τ, where tau is τ = (1+√5)/2. Its gaps are S and τS, and the strip's width is W = τ²S. Identical point scatterers on the infinite chain give, in single scattering, Bragg peaks with integer indices h (hh) and h′ (hp), treated here as positive reals. Put s = hτ+h′ and v = h′τ−h.

Two descriptions are taken as given. The square lattice's reciprocal vectors give peak positions q∥ = 2πs/[S(1+τ²)] and amplitudes sinc(q⊥W/2), where q⊥ = 2πv/[S(1+τ²)] and sinc X = (sin X)/X. Viewed as a modulated periodic chain of mean spacing d = (3−τ)S, the chain has peaks at q = (2π/d)(r+p/τ) with amplitudes sinc(κ/2−πp), where κ = qS/τ and r, p are integers.
-/

open Real

namespace BraggPeaksOfTheFibonacciChain

/-- With r = h′ and p = h − h′, the peak position (2π/d)(r + p/τ) of the modulated chain equals the reciprocal-lattice position q∥. Both sides are written in units of 1/S. -/
theorem peak_positions_agree (hh hp tau : ℝ) (hhh : 0 < hh) (hhp : 0 < hp) (hne : 3 - tau ≠ 0)
    (etau : tau = (1 + √5) / 2) :
    2 * π / (3 - tau) * (hp + (hh - hp) / tau) = 2 * π * (hh * tau + hp) / (1 + tau ^ 2) := by
  subst etau
  grind

/-- At q = q∥ and p = h − h′, the sinc argument κ/2 − πp of the modulated chain equals πτ²(h′τ − h)/(1 + τ²), which is the reciprocal-lattice argument q⊥W/2. -/
theorem sinc_arguments_agree (hh hp tau : ℝ) (hhh : 0 < hh) (hhp : 0 < hp) (etau : tau = (1 + √5) / 2) :
    π * ((hh * tau + hp) / (tau * (1 + tau ^ 2)) - hh + hp) = π * tau ^ 2 * (hp * tau - hh) / (1 + tau ^ 2) := by
  subst etau
  grind

/-- The sinc argument q⊥W/2 = πτ²v/(1 + τ²) equals (πτ/√5)v. -/
theorem sinc_argument_eq_pi_tau_v_div_sqrt_five (hh hp tau : ℝ) (hhh : 0 < hh) (hhp : 0 < hp) (etau : tau = (1 + √5) / 2) :
    π * tau ^ 2 * (hp * tau - hh) / (1 + tau ^ 2) = π * tau / √5 * (hp * tau - hh) := by
  subst etau
  grind

/-- The replacement (h, h′) → (h + h′, h) multiplies s = hτ + h′, to which the peak position is proportional, by τ. -/
theorem fibonacci_step_multiplies_s_by_tau (hh hp tau : ℝ) (hhh : 0 < hh) (hhp : 0 < hp) (etau : tau = (1 + √5) / 2) :
    (hh + hp) * tau + hh = tau * (hh * tau + hp) := by
  subst etau
  grind

/-- The replacement (h, h′) → (h + h′, h) multiplies v = h′τ − h, to which the sinc argument is proportional, by −1/τ. -/
theorem fibonacci_step_multiplies_v_by_neg_inv_tau (hh hp tau : ℝ) (hhh : 0 < hh) (hhp : 0 < hp) (etau : tau = (1 + √5) / 2) :
    hh * tau - (hh + hp) = (-(hp * tau - hh)) / tau := by
  subst etau
  grind

/-- The product of s = hτ + h′ and v = h′τ − h equals −τ(h² − hh′ − h′²). -/
theorem s_mul_v_eq_neg_tau_mul_quadratic_form (hh hp tau : ℝ) (hhh : 0 < hh) (hhp : 0 < hp) (etau : tau = (1 + √5) / 2) :
    (hh * tau + hp) * (hp * tau - hh) = (-tau) * (hh ^ 2 - hh * hp - hp ^ 2) := by
  subst etau
  grind

end BraggPeaksOfTheFibonacciChain
